import Mathlib

/-!
# Scale length of a double-gate fin with a thick insulator

A semiconductor fin of permittivity ε_s fills |x| < s, so s is its half-thickness. Each face carries an insulator of thickness t and permittivity w, then an ideal metal gate. Both media are linear, isotropic and free of mobile or interface charge. The potential perturbation obeys Laplace's equation and vanishes on the gates. Its slowest mode is ψ(x)·exp(−y/λ), with y along the channel, scale length λ and k = 1/λ. In the fin ψ = cos(kx); in the insulator at x > s, ψ is proportional to sin(k(s + t − x)).

Matching potential and normal displacement at x = s gives (z − p)(z − q)/z = ε_s·s·t/w. Here z = λ², p = c(ks)·s², q = c(kt)·t² and c(u) = (1 − u cot u)/u². The derivatives of the left side treat z, p and q as independent variables.
-/

open Real

namespace ScaleLengthOfADoubleGate

/-- For the insulator profile ψ(x) = sin(k(s + t − x)) with sin(kt) ≠ 0, the ratio −w·ψ′(s)/ψ(s) of normal displacement to potential at the interface equals the capacitance per area w/t times kt·cot(kt). -/
theorem insulator_displacement_to_potential_ratio (k s t w : ℝ) (hk : 0 < k) (hs : 0 < s) (ht : 0 < t) (hw : 0 < w)
    (hne : sin (k * (s + t - s)) ≠ 0) (hne1 : sin (k * t) ≠ 0) :
    (-w) * deriv (fun x ↦ sin (k * (s + t - x))) s / sin (k * (s + t - s)) = w / t * (k * t) * cos (k * t) / sin (k * t) := by
  have hder : HasDerivAt (fun x ↦ sin (k * (s + t - x))) _ s :=
    (((hasDerivAt_id' _).const_sub (s + t)).const_mul k).sin
  rw [hder.deriv]
  field_simp
  ring

/-- For positive z, p and q, the derivative of (z − p)(z − q)/z with respect to the squared scale length z, at fixed p and q, is 1 − pq/z². -/
theorem matching_expression_deriv_wrt_squared_scale_length (z p q : ℝ) (hz : 0 < z) (hp : 0 < p) (hq : 0 < q) :
    deriv (fun z ↦ (z - p) * (z - q) / z) z = 1 - p * q / z ^ 2 := by
  have hder : HasDerivAt (fun z ↦ (z - p) * (z - q) / z) _ z :=
    (((hasDerivAt_id' _).sub_const p).fun_mul ((hasDerivAt_id' _).sub_const q)).fun_div (hasDerivAt_id' _) (by positivity)
  rw [hder.deriv]
  field_simp
  ring

/-- For positive z, p and q, the derivative of (z − p)(z − q)/z with respect to the fin term p, at fixed z and q, is −(z − q)/z. -/
theorem matching_expression_deriv_wrt_fin_term (z p q : ℝ) (hz : 0 < z) (hp : 0 < p) (hq : 0 < q) :
    deriv (fun p ↦ (z - p) * (z - q) / z) p = (-(z - q)) / z := by
  have hder : HasDerivAt (fun p ↦ (z - p) * (z - q) / z) _ p :=
    (((hasDerivAt_id' _).const_sub z).mul_const (z - q)).div_const z
  rw [hder.deriv]
  ring

end ScaleLengthOfADoubleGate
